import Mathlib

/-!
# Electron density at the ends of a Scharfetter-Gummel mesh edge

Electrons drift and diffuse along a one-dimensional mesh edge in a homogeneous semiconductor at uniform temperature. They obey Boltzmann statistics and the Einstein relation, and the current density, mobility and electric field are constant on the edge. na and nb are the electron densities at the left and right nodes. u is the electrostatic potential at the right node minus that at the left node, divided by the thermal voltage kT/q; it is nonzero here. With s the distance from the left node divided by the edge length, the density inside the edge is n(s) = na + (nb − na)·(exp(u·s) − 1)/(exp(u) − 1). The theorems evaluate this expression at s = 0 and s = 1.
-/

open Real

namespace ElectronDensityAtTheEndsOf

/-- At s = 0, the density profile for nonzero u takes the value na of the left node. -/
theorem density_profile_at_left_node (u na nb : ℝ) (hna : 0 < na) (hnb : 0 < nb) (hne : exp u - 1 ≠ 0) :
    na + (nb - na) * (exp (u * 0) - 1) / (exp u - 1) = na := by
  norm_num

/-- At s = 1, the density profile for nonzero u takes the value nb of the right node. -/
theorem density_profile_at_right_node (u na nb : ℝ) (hna : 0 < na) (hnb : 0 < nb) (hne : exp u - 1 ≠ 0) :
    na + (nb - na) * (exp (u * 1) - 1) / (exp u - 1) = nb := by
  field_simp
  ring

end ElectronDensityAtTheEndsOf
